import Mathlib

/-!
# Dipole channels of a two-electron ion: large- and small-coupling expansions

A two-electron ion (nuclear charge Z, nonrelativistic, atomic units) has electron 2 in hydrogenic shell N and electron 1 far outside; their repulsion is truncated at the dipole term. The outer electron feels −(Z−1)/r+a/(2r²), with a an eigenvalue of l₁²−g b·r̂. Here g=3N/Z, l₁ and l₂ are orbital angular momenta, b is the inner scaled Runge–Lenz vector and r̂ the outer electron's direction. K is the eigenvalue of b·r̂, T the magnitude of the projection on r̂ of the total orbital angular momentum L, and LL=L(L+1). The angular momenta (l₂±b)/2 have size j=(N−1)/2 and projections m1, m2; JJ=j(j+1). Their squared raising and lowering elements are wp1, wm1 and wp2, wm2. The large-g series is a ≈ −3NK/Z + LL + (N²−1−K²−3T²)/2 − ZK·Bq/(12N), with Bq=8LL+N²−1−K²−15T². By Hellmann–Feynman, the mean cosine of the interelectronic angle is (∂a/∂g)/N.
-/

open Real

namespace DipoleChannelsOfATwoElectron

/-- With m1 = (T+K)/2 and m2 = (T−K)/2, the expression 2j(j+1) + 2·m1·m2 for the diagonal element of l₂² equals (N²−1−K²+T²)/2. -/
theorem inner_angular_momentum_sq_diagonal (N K T JJ m1 m2 : ℝ) (hN : 0 < N) (hK : 0 < K) (hT : 0 < T) (eJJ : JJ = (N ^ 2 - 1) / 4)
    (em1 : m1 = (T + K) / 2) (em2 : m2 = (T - K) / 2) :
    2 * JJ + 2 * m1 * m2 = (N ^ 2 - 1 - K ^ 2 + T ^ 2) / 2 := by
  subst em2 em1 eJJ
  ring

/-- The derivative with respect to g of the truncated large-g series, with Z = 3N/g, divided by N, equals −(K/N)(1 − Bq/(4g²)). This is the mean cosine given by that series. -/
theorem mean_cosine_from_large_coupling_series (N K T L g LL Bq : ℝ) (hN : 0 < N) (hK : 0 < K) (hT : 0 < T) (hL : 0 < L) (hg : 0 < g)
    (eLL : LL = L * (L + 1)) (eBq : Bq = 8 * LL + N ^ 2 - 1 - K ^ 2 - 15 * T ^ 2) :
    deriv (fun g ↦ (-3) * N * K / (3 * N / g) + L * (L + 1) + (N ^ 2 - 1 - K ^ 2 - 3 * T ^ 2) / 2 + (-(3 * N / g)) * K * (8 * (L * (L + 1)) + N ^ 2 - 1 - K ^ 2 - 15 * T ^ 2) / (12 * N)) g / N = (-(K / N)) * (1 - Bq / (4 * g ^ 2)) := by
  subst eBq eLL
  have hder : HasDerivAt (fun g ↦ (-3) * N * K / (3 * N / g) + L * (L + 1) + (N ^ 2 - 1 - K ^ 2 - 3 * T ^ 2) / 2 + (-(3 * N / g)) * K * (8 * (L * (L + 1)) + N ^ 2 - 1 - K ^ 2 - 15 * T ^ 2) / (12 * N)) _ g :=
    ((((hasDerivAt_const _ ((-3) * N * K)).fun_div ((hasDerivAt_const _ (3 * N)).fun_div (hasDerivAt_id' _) (by positivity)) (by positivity)).add_const (L * (L + 1))).add_const ((N ^ 2 - 1 - K ^ 2 - 3 * T ^ 2) / 2)).fun_add (((((hasDerivAt_const _ (3 * N)).fun_div (hasDerivAt_id' _) (by positivity)).fun_neg.mul_const K).mul_const (8 * (L * (L + 1)) + N ^ 2 - 1 - K ^ 2 - 15 * T ^ 2)).div_const (12 * N))
  rw [hder.deriv]
  field_simp
  ring

/-- For N = 2, K = 1 and T = 0, where Z = 6/g, the truncated large-g series equals L(L+1) + 1 − g − (2L+1)²/(2g). -/
theorem large_coupling_series_in_second_shell (L g LL : ℝ) (hL : 0 < L) (hg : 0 < g) (eLL : LL = L * (L + 1)) :
    (-3) * 2 * 1 / (6 / g) + L * (L + 1) + (2 ^ 2 - 1 - 1 ^ 2 - 3 * 0 ^ 2) / 2 + (-(6 / g)) * 1 * (8 * (L * (L + 1)) + 2 ^ 2 - 1 - 1 ^ 2 - 15 * 0 ^ 2) / (12 * 2) = LL + 1 - g - (2 * L + 1) ^ 2 / (2 * g) := by
  subst eLL
  field_simp
  ring

/-- Take the small-g approximation a ≈ 2 − 9N²(N²−4)/(20Z²) for the channel K = N−2, T = 1, L = 1, with Z = 3N/g. The mean cosine it gives, its derivative with respect to g divided by N, equals −3(N²−4)/(10Z). -/
theorem mean_cosine_from_small_coupling_expansion (N Z : ℝ) (hN : 0 < N) (hZ : 0 < Z) :
    deriv (fun g ↦ 2 - 9 * N ^ 2 * (N ^ 2 - 4) / (20 * (3 * N / g) ^ 2)) (3 * N / Z) / N = (-3) * (N ^ 2 - 4) / (10 * Z) := by
  have hder : HasDerivAt (fun g ↦ 2 - 9 * N ^ 2 * (N ^ 2 - 4) / (20 * (3 * N / g) ^ 2)) _ (3 * N / Z) :=
    ((hasDerivAt_const _ (9 * N ^ 2 * (N ^ 2 - 4))).fun_div ((((hasDerivAt_const _ (3 * N)).fun_div (hasDerivAt_id' _) (by positivity)).fun_pow 2).const_mul 20) (by positivity)).const_sub 2
  rw [hder.deriv]
  field_simp
  ring

end DipoleChannelsOfATwoElectron
